import Mathlib

/-!
# Switching energy of capacitor arrays in successive-approximation converters

An array of ideal capacitors shares a floating top plate without stray capacitance. In one switching step, bottom plates move between ground and a constant reference voltage V, and the array settles. Khh is the capacitance connected to V before and after the step, Klh that moved from ground to V, Khl that moved from V to ground, and Kll that staying at ground. Tt is their sum, and dv is the change of the top-plate voltage.

For a differential N-bit converter with equally probable codes, y stands for 2^N. The mean switching energies per conversion, without sampling and reset, are taken as 4y/3 − 2 + 2/(3y) for the conventional scheme (set each bit on trial, clear it if too high) and y/4 − 1/2 for the monotonic scheme (switch only from V to ground). Both are in units of CV², with the same unit capacitance C and the same V.
-/

open Real

namespace SwitchingEnergyOfCapacitorArraysIn

/-- If the top-plate voltage changes by dv = V(Klh − Khl)/Tt, the charge changes of all capacitors in the step add up to zero. -/
theorem top_plate_charge_conserved (V Khh Klh Khl Kll Tt dv : ℝ) (hV : 0 < V) (hKhh : 0 < Khh) (hKlh : 0 < Klh)
    (hKhl : 0 < Khl) (hKll : 0 < Kll) (eTt : Tt = Khh + Klh + Khl + Kll)
    (edv : dv = V * (Klh - Khl) / Tt) :
    Khh * (-dv) + Klh * (V - dv) + Khl * ((-V) - dv) + Kll * (-dv) = 0 := by
  subst edv eTt
  field_simp
  ring

/-- With this dv, the reference voltage times the charge delivered to the bottom plates connected to V after the step equals V²[Klh − (Khh + Klh)(Klh − Khl)/Tt]. -/
theorem reference_energy_of_switching_step (V Khh Klh Khl Kll Tt dv : ℝ) (hV : 0 < V) (hKhh : 0 < Khh) (hKlh : 0 < Klh)
    (hKhl : 0 < Khl) (hKll : 0 < Kll) (eTt : Tt = Khh + Klh + Khl + Kll)
    (edv : dv = V * (Klh - Khl) / Tt) :
    V * (Khh * (-dv) + Klh * (V - dv)) = V ^ 2 * (Klh - (Khh + Klh) * (Klh - Khl) / Tt) := by
  subst edv eTt
  ring

/-- The mean switching energy of the monotonic scheme divided by that of the conventional scheme is 3y(y − 2)/[8(2y − 1)(y − 1)], provided that the denominators are not zero. -/
theorem monotonic_to_conventional_energy_ratio (y : ℝ) (hy : 0 < y) (hne : 4 * y / 3 - 2 + 2 / (3 * y) ≠ 0)
    (hne1 : 8 * (2 * y - 1) * (y - 1) ≠ 0) :
    (y / 4 - 1 / 2) / (4 * y / 3 - 2 + 2 / (3 * y)) = 3 * y * (y - 2) / (8 * (2 * y - 1) * (y - 1)) := by
  grind

end SwitchingEnergyOfCapacitorArraysIn
